import Mathlib

/-!
# Periodically fed stirred chamber with loss of order n

A perfectly mixed chamber of constant volume has a constant volumetric flow. A species of density C enters with feed density C₀(1 + sA·cos ωt) and is lost by reaction at the rate kCⁿ per volume. The mean residence time is τ, and Cₛ is the steady density for sA = 0.

The symbol n is the reaction order, sa = kτCₛⁿ⁻¹ is the steady ratio of reaction loss to outflow, and bs = 1 + n·sa. The phase is th = ωt, and w = ωτ. The first-order response rsp is the coefficient of sA in the periodic relative deviation (C − Cₛ)/Cₛ.

To second order in sA, the relative shift of the mean density from Cₛ is −n(n − 1)·sa·(1 + sa)²·sA² / (4(1 + n·sa)[(1 + n·sa)² + (ωτ)²]).
-/

open Real

namespace PeriodicallyFedStirredChamberWithLoss

/-- The stated first-order response of the density to the modulated feed satisfies the linearized balance equation, written with the phase ωt as the variable. -/
theorem first_order_response_satisfies_linearized_balance (th sa n w bs rsp : ℝ) (hth : 0 < th) (hsa : 0 < sa) (hn : 0 < n) (hw : 0 < w)
    (ebs : bs = 1 + n * sa)
    (ersp : rsp = (1 + sa) * (bs * cos th + w * sin th) / (bs ^ 2 + w ^ 2)) :
    w * deriv (fun th ↦ (1 + sa) * ((1 + n * sa) * cos th + w * sin th) / ((1 + n * sa) ^ 2 + w ^ 2)) th + bs * rsp = (1 + sa) * cos th := by
  subst ersp ebs
  have hder : HasDerivAt (fun th ↦ (1 + sa) * ((1 + n * sa) * cos th + w * sin th) / ((1 + n * sa) ^ 2 + w ^ 2)) _ th :=
    ((((hasDerivAt_id' _).cos.const_mul (1 + n * sa)).fun_add ((hasDerivAt_id' _).sin.const_mul w)).const_mul (1 + sa)).div_const ((1 + n * sa) ^ 2 + w ^ 2)
  rw [hder.deriv]
  field_simp
  ring

/-- The second-order expression for the relative shift of the mean density has, at ωτ = 1 + n·sa, half the value it has at ωτ = 0. -/
theorem mean_shift_at_corner_frequency_is_half_zero_frequency_value (sa sA n bs : ℝ) (hsa : 0 < sa) (hsA : 0 < sA) (hn : 0 < n)
    (hne : 4 * (1 + n * sa) * ((1 + n * sa) ^ 2 + 0 ^ 2) ≠ 0) (ebs : bs = 1 + n * sa) :
    (-n) * (n - 1) * sa * (1 + sa) ^ 2 * sA ^ 2 / (4 * (1 + n * sa) * ((1 + n * sa) ^ 2 + bs ^ 2)) = (-n) * (n - 1) * sa * (1 + sa) ^ 2 * sA ^ 2 / (4 * (1 + n * sa) * ((1 + n * sa) ^ 2 + 0 ^ 2)) / 2 := by
  subst ebs
  field_simp
  ring

end PeriodicallyFedStirredChamberWithLoss
